import Mathlib

/-!
# SU(2)ₖ anyons and Read–Rezayi states: algebra of weights, flux and quasihole exponents

These identities are algebraic steps for SU(2)ₖ anyons and Read–Rezayi Hall states. All variables are positive reals: kk is the level k, MM the exponent M of the factor ∏(zᵣ−zₛ), and x the spin j, except in the flux identity, where x is the particle number Nₚ.

The Sugawara operator is L₀ = γ(Jᵃ₀Jᵃ₀ + 2∑ₚ₌₁,₂,… Jᵃ₋ₚJᵃₚ), with normalisation γ. The primary multiplet |j,m⟩ has weight hⱼ = j(j+1)/(k+2).

Hall wave functions are taken to be conformal blocks of particles ψ·exp(iαφ) and quasiholes σⱼ·exp(iβφ), with φ a chiral boson, α² = M+2/k and αβ = 2j/k. The neutral fields ψ and σⱼ have weights 1−1/k and hⱼ−j²/k. The operator exp(iβφ) has weight β²/2, and two boson operators with coefficients α and β contribute (z−w)^(αβ). Nₚ is a multiple of k in the physical setting.
-/

open Real

namespace SuAnyonsAndReadRezayiStates

/-- The eigenvalue (j+1)(j+2) + k − 2j of L₀/γ on the state J⁺₋₁|j,j⟩ equals the primary value j(j+1) plus k + 2. -/
theorem sugawara_descendant_exceeds_primary_by_level_plus_two (x kk : ℝ) (hx : 0 < x) (hkk : 0 < kk) :
    (x + 1) * (x + 2) + kk - 2 * x = x * (x + 1) + kk + 2 := by
  ring

/-- With x = Nₚ, the degree α²(Nₚ−1) of the boson factor in one particle coordinate, minus the fall-off power 2(1−1/k) of the neutral factor, equals α²Nₚ − M − 2. This net degree is the number of flux quanta on a sphere. -/
theorem flux_quanta_from_net_degree (x kk MM : ℝ) (hx : 0 < x) (hkk : 0 < kk) (hMM : 0 < MM) :
    (MM + 2 / kk) * (x - 1) - 2 * (1 - 1 / kk) = (MM + 2 / kk) * x - MM - 2 := by
  ring

/-- The neutral weight hⱼ − j²/k plus the boson weight β²/2 = (2j/k)²/(2α²) equals hⱼ − Mj²/(Mk+2), the weight of the spin-j quasihole. -/
theorem quasihole_weight_from_neutral_and_boson_weights (x kk MM : ℝ) (hx : 0 < x) (hkk : 0 < kk) (hMM : 0 < MM) :
    x * (x + 1) / (kk + 2) - x ^ 2 / kk + (2 * x / kk) ^ 2 / (2 * (MM + 2 / kk)) = x * (x + 1) / (kk + 2) - MM * x ^ 2 / (MM * kk + 2) := by
  field_simp
  ring

/-- For two spin-1/2 quasiholes, the exponent β² = (1/k)²/α² of their separation in the boson factor, minus its value 1/(2k) at M = 0, equals −M/[2(Mk+2)]. -/
theorem elementary_quasihole_pair_exponent_shift (kk MM : ℝ) (hkk : 0 < kk) (hMM : 0 < MM) :
    (1 / kk) ^ 2 / (MM + 2 / kk) - 1 / (2 * kk) = (-MM) / (2 * (MM * kk + 2)) := by
  field_simp
  ring

end SuAnyonsAndReadRezayiStates
